import Mathlib

/-!
# Reactive sputtering of titanium in nitrogen: collector coverage and flow-curve slope in the Berg model

In the steady-state Berg model, N ions per second strike a titanium target of area A_t, each removing Y_m Ti atoms from metal or Y_c TiN units from nitride. All sputtered material lands on a collector of area A_c. N₂ molecules arrive with flux F, proportional to pressure, and stick only to bare metal, with probability α_t (target) or α_c (collector).

The reduced pressure is x = 2α_t·F·A_t/(Y_c·N), the sticking-weighted area ratio is g = α_c·A_c/(α_t·A_t), and the yield ratio is r = Y_m/Y_c. D abbreviates r + (1+g)x + gx². The nitride fractions of target and collector are tht and thc.

Both surfaces together bind q₀ = x/(1+x) + grx/D nitrogen atoms per second, in units of Y_c·N. G stands for −dq₀/dx, whose explicit form is taken as given. The flow–pressure curve falls where G exceeds the reduced pumping speed.
-/

open Real

namespace ReactiveSputteringOfTitaniumInNitrogen

/-- For positive x, g and r, the nitride fractions tht = x/(1+x) and thc = x(1+g+gx)/D satisfy the collector's steady-state balance (1 − thc)(tht + gx) = r(1 − tht)·thc. -/
theorem nitride_fractions_satisfy_collector_balance (x g r D thc tht : ℝ) (hx : 0 < x) (hg : 0 < g) (hr : 0 < r)
    (eD : D = r + (1 + g) * x + g * x ^ 2) (ethc : thc = x * (1 + g + g * x) / D)
    (etht : tht = x / (1 + x)) :
    (1 - thc) * (tht + g * x) = r * (1 - tht) * thc := by
  subst etht ethc eD
  field_simp
  ring

/-- For positive x, g and r, the negative slope of the nitrogen uptake, G = gr(gx² − r)/D² − 1/(1+x)², multiplied by (1+x)²D², equals the stated polynomial in x of degree at most four, with x⁴ coefficient g²(r − 1) and constant term −(1+g)r². -/
theorem scaled_negative_uptake_slope_eq_polynomial (x g r D G : ℝ) (hx : 0 < x) (hg : 0 < g) (hr : 0 < r)
    (eD : D = r + (1 + g) * x + g * x ^ 2)
    (eG : G = g * r * (g * x ^ 2 - r) / D ^ 2 - 1 / (1 + x) ^ 2) :
    (1 + x) ^ 2 * D ^ 2 * G = g ^ 2 * (r - 1) * x ^ 4 + 2 * g * (g * (r - 1) - 1) * x ^ 3 + (g ^ 2 * r - g * r ^ 2 - (1 + g) ^ 2 - 2 * g * r) * x ^ 2 - 2 * r * (g * r + 1 + g) * x - (1 + g) * r ^ 2 := by
  subst eG eD
  field_simp
  ring

end ReactiveSputteringOfTitaniumInNitrogen
